import Mathlib

/-!
# Charge-state fractions in a two-step gas stripper

Ions enter a gas stripper in charge state 1 and lose electrons one at a time, 1 → 2 → 3, in independent collisions with constant cross-sections. There is no electron capture, no direct step 1 → 3 and no loss of ions, and state 3 ends the chain.

In the theorems, a > 0 is the cross-section for 1 → 2, b > 0 is the cross-section for 2 → 3, and x > 0 is the areal density traversed (gas particles per unit area). For equal cross-sections, a is their common value.

The fractions F₁, F₂, F₃ of ions in each state obey the rate equations F₁′ = −aF₁, F₂′ = aF₁ − bF₂ and F₃′ = bF₂, where a prime denotes d/dx. The first gives F₁ = exp(−ax). The optimum areal density x* is the one at which F₂ is largest.
-/

open Real

namespace ChargeStateFractionsInATwo

/-- For unequal cross-sections, F₂ = a/(a − b)·(exp(−bx) − exp(−ax)) satisfies the rate equation F₂′ = aF₁ − bF₂, with F₁ = exp(−ax). -/
theorem state_two_fraction_satisfies_rate_equation (a b x : ℝ) (ha : 0 < a) (hb : 0 < b) (hx : 0 < x) (hne : a - b ≠ 0) :
    deriv (fun x ↦ a / (a - b) * (exp ((-b) * x) - exp ((-a) * x))) x = a * exp ((-a) * x) - b * a / (a - b) * (exp ((-b) * x) - exp ((-a) * x)) := by
  have hder : HasDerivAt (fun x ↦ a / (a - b) * (exp ((-b) * x) - exp ((-a) * x))) _ x :=
    (((hasDerivAt_id' _).const_mul (-b)).exp.fun_sub ((hasDerivAt_id' _).const_mul (-a)).exp).const_mul (a / (a - b))
  rw [hder.deriv]
  field_simp
  ring

/-- For unequal cross-sections, the fraction 1 − F₁ − F₂ of ions in neither state 1 nor state 2 equals 1 − (a·exp(−bx) − b·exp(−ax))/(a − b). -/
theorem remaining_fraction_closed_form (a b x : ℝ) (ha : 0 < a) (hb : 0 < b) (hx : 0 < x) (hne : a - b ≠ 0) :
    1 - exp ((-a) * x) - a / (a - b) * (exp ((-b) * x) - exp ((-a) * x)) = 1 - (a * exp ((-b) * x) - b * exp ((-a) * x)) / (a - b) := by
  field_simp
  ring

/-- For unequal cross-sections, F₃ = 1 − (a·exp(−bx) − b·exp(−ax))/(a − b) satisfies the rate equation F₃′ = bF₂. -/
theorem state_three_fraction_satisfies_rate_equation (a b x : ℝ) (ha : 0 < a) (hb : 0 < b) (hx : 0 < x) (hne : a - b ≠ 0) :
    deriv (fun x ↦ 1 - (a * exp ((-b) * x) - b * exp ((-a) * x)) / (a - b)) x = b * a / (a - b) * (exp ((-b) * x) - exp ((-a) * x)) := by
  have hder : HasDerivAt (fun x ↦ 1 - (a * exp ((-b) * x) - b * exp ((-a) * x)) / (a - b)) _ x :=
    (((((hasDerivAt_id' _).const_mul (-b)).exp.const_mul a).fun_sub (((hasDerivAt_id' _).const_mul (-a)).exp.const_mul b)).div_const (a - b)).const_sub 1
  rw [hder.deriv]
  ring

/-- For unequal cross-sections, the derivative of the state-2 fraction with respect to areal density is a/(a − b)·(a·exp(−ax) − b·exp(−bx)). -/
theorem state_two_fraction_derivative (a b x : ℝ) (ha : 0 < a) (hb : 0 < b) (hx : 0 < x) (hne : a - b ≠ 0) :
    deriv (fun x ↦ a / (a - b) * (exp ((-b) * x) - exp ((-a) * x))) x = a / (a - b) * (a * exp ((-a) * x) - b * exp ((-b) * x)) := by
  have hder : HasDerivAt (fun x ↦ a / (a - b) * (exp ((-b) * x) - exp ((-a) * x))) _ x :=
    (((hasDerivAt_id' _).const_mul (-b)).exp.fun_sub ((hasDerivAt_id' _).const_mul (-a)).exp).const_mul (a / (a - b))
  rw [hder.deriv]
  ring

/-- For equal cross-sections, the state-2 fraction F₂ = ax·exp(−ax) has the derivative a(1 − ax)·exp(−ax) with respect to areal density. -/
theorem state_two_fraction_derivative_equal_cross_sections (a x : ℝ) (ha : 0 < a) (hx : 0 < x) :
    deriv (fun x ↦ a * x * exp ((-a) * x)) x = a * (1 - a * x) * exp ((-a) * x) := by
  have hder : HasDerivAt (fun x ↦ a * x * exp ((-a) * x)) _ x :=
    ((hasDerivAt_id' _).const_mul a).fun_mul ((hasDerivAt_id' _).const_mul (-a)).exp
  rw [hder.deriv]
  ring

/-- For equal cross-sections, the state-2 fraction ax·exp(−ax) takes the value 1/e at the areal density x = 1/a. -/
theorem equal_cross_sections_fraction_at_inverse_cross_section (a : ℝ) (ha : 0 < a) :
    a * (1 / a) * exp ((-a) * (1 / a)) = exp (-1) := by
  field_simp

/-- For unequal cross-sections and x* = ln(a/b)/(a − b), the curvature coefficient ab·(x*)² equals r·(ln r)²/(r − 1)², where r = a/b is the ratio of the cross-sections. -/
theorem curvature_coefficient_in_terms_of_cross_section_ratio (a b : ℝ) (ha : 0 < a) (hb : 0 < b) (hne : a - b ≠ 0) (hne1 : (a / b - 1) ^ 2 ≠ 0) :
    a * b * (log (a / b) / (a - b)) ^ 2 = a / b * (log (a / b)) ^ 2 / (a / b - 1) ^ 2 := by
  field_simp

end ChargeStateFractionsInATwo
